import Mathlib

/-!
# Zone boundary temperature from adatom burial

An adatom diffuses on a growing film with D = D₀ exp(−E_s/kT) until the next layer, of thickness a, buries it after the time a/R, where R is the growth rate. At the zone boundary temperature T_b the diffusion length ℓ = √(Da/R) equals the required distance L. Hence T_b = E_s/(k ln Λ) with Λ = D₀a/(RL²) > 1.

In the first theorem, one parameter changes by a factor p from a reference state (Λ₀, T₀), so that Λ = Λ₀pᵐ, and y = m ln p/ln Λ₀. This gives T_b = T₀/(1 + y).

In the second, u = T/T_b and q = ln Λ.

In the third, y = ln R and q = ln(D₀a/L²), with both speeds in the same unit, and g = E_s/(kT_m), where T_m is the melting temperature.
-/

open Real

namespace ZoneBoundaryTemperatureFromAdatomBurial

/-- The product of 1 + y and 1 − y + y² is 1 + y³. The three-term form T₀(1 − y + y²) thus exceeds the boundary temperature T₀/(1 + y) by the relative amount y³. -/
theorem three_term_boundary_temperature_relative_error (y : ℝ) (hy : 0 < y) :
    (1 + y) * (1 - y + y ^ 2) = 1 + y ^ 3 := by
  ring

/-- The derivative of ℓ/L = exp(q(1 − 1/u)/2) with respect to the reduced temperature u = T/T_b, taken at the zone boundary u = 1, is half of ln Λ. -/
theorem diffusion_length_slope_at_boundary (q : ℝ) (hq : 0 < q) :
    deriv (fun u ↦ exp (q * (1 - 1 / u) / 2)) 1 = q / 2 := by
  have hder : HasDerivAt (fun u ↦ exp (q * (1 - 1 / u) / 2)) _ 1 :=
    (((((hasDerivAt_const _ 1).fun_div (hasDerivAt_id' _) (by positivity)).const_sub 1).const_mul q).div_const 2).exp
  rw [hder.deriv]
  norm_num

/-- The derivative of T_b/T_m = g/(q − y) with respect to the logarithm of the growth rate equals (T_b/T_m)² divided by g. -/
theorem deriv_reduced_boundary_temperature_log_rate (y q g : ℝ) (hy : 0 < y) (hq : 0 < q) (hg : 0 < g) (hne : q - y ≠ 0) :
    deriv (fun y ↦ g / (q - y)) y = (g / (q - y)) ^ 2 / g := by
  have hder : HasDerivAt (fun y ↦ g / (q - y)) _ y :=
    (hasDerivAt_const _ g).fun_div ((hasDerivAt_id' _).const_sub q) hne
  rw [hder.deriv]
  field_simp
  ring

end ZoneBoundaryTemperatureFromAdatomBurial
